import Mathlib

/-!
# Threading dislocations that fan outwards and annihilate in a GaN crystal

In a cylindrical GaN crystal, threading dislocations with opposite Burgers vectors annihilate in pairs at the rate C·rp·rm per unit area and unit thickness. All lines lean outwards: per unit of grown thickness h, a line at distance rr from the axis moves outwards by g·rr. Lines reaching the side wall leave, and no new lines form. Densities are laterally uniform and count lines per unit area of the growth plane; w is any such density, rp that of the majority sign and rm that of the minority sign. B is the difference between majority and minority densities at h = 0, and k = 2g is the dilution coefficient. The ratio rm/rp is rat, with the value exp(−2·th) at h = 0. The effective thickness for annihilation is tau = (1 − exp(−k·h))/k.
-/

open Real

namespace ThreadingDislocationsThatFanOutwardsAnd

/-- For a laterally uniform dislocation density w, the divergence of the outward flow of lines is 2·g·w, whatever the distance from the axis. -/
theorem divergence_of_outward_flow_of_uniform_density (g rr w : ℝ) (hg : 0 < g) (hrr : 0 < rr) (hw : 0 < w) :
    deriv (fun rr ↦ rr * (g * rr) * w) rr / rr = 2 * g * w := by
  have hder : HasDerivAt (fun rr ↦ rr * (g * rr) * w) _ rr :=
    ((hasDerivAt_id' _).fun_mul ((hasDerivAt_id' _).const_mul g)).mul_const w
  rw [hder.deriv]
  field_simp
  ring

/-- The majority density rp = exp(−k·h)·B/(1 − rat) satisfies the rate equation with dilution and pair annihilation: its derivative with respect to h is −k·rp − C·rp·rm. -/
theorem majority_density_satisfies_rate_equation (h C B k th tau rat rp rm : ℝ) (hh : 0 < h) (hC : 0 < C) (hB : 0 < B) (hk : 0 < k)
    (hth : 0 < th) (hne : 1 - rat ≠ 0)
    (hne1 : 1 - exp ((-2) * th - C * B * ((1 - exp ((-k) * h)) / k)) ≠ 0)
    (etau : tau = (1 - exp ((-k) * h)) / k) (erat : rat = exp ((-2) * th - C * B * tau))
    (erp : rp = exp ((-k) * h) * B / (1 - rat)) (erm : rm = rat * rp) :
    deriv (fun h ↦ exp ((-k) * h) * B / (1 - exp ((-2) * th - C * B * ((1 - exp ((-k) * h)) / k)))) h = (-k) * rp - C * rp * rm := by
  subst erm erp erat etau
  have hder : HasDerivAt (fun h ↦ exp ((-k) * h) * B / (1 - exp ((-2) * th - C * B * ((1 - exp ((-k) * h)) / k)))) _ h :=
    (((hasDerivAt_id' _).const_mul (-k)).exp.mul_const B).fun_div (((((((hasDerivAt_id' _).const_mul (-k)).exp.const_sub 1).div_const k).const_mul (C * B)).const_sub ((-2) * th)).exp.const_sub 1) hne1
  rw [hder.deriv]
  field_simp

/-- The minority density rm = rat·rp satisfies the corresponding rate equation: its derivative with respect to h is −k·rm − C·rp·rm. -/
theorem minority_density_satisfies_rate_equation (h C B k th tau rat rp rm : ℝ) (hh : 0 < h) (hC : 0 < C) (hB : 0 < B) (hk : 0 < k)
    (hth : 0 < th) (hne : 1 - rat ≠ 0)
    (hne1 : 1 - exp ((-2) * th - C * B * ((1 - exp ((-k) * h)) / k)) ≠ 0)
    (etau : tau = (1 - exp ((-k) * h)) / k) (erat : rat = exp ((-2) * th - C * B * tau))
    (erp : rp = exp ((-k) * h) * B / (1 - rat)) (erm : rm = rat * rp) :
    deriv (fun h ↦ exp ((-2) * th - C * B * ((1 - exp ((-k) * h)) / k)) * (exp ((-k) * h) * B / (1 - exp ((-2) * th - C * B * ((1 - exp ((-k) * h)) / k))))) h = (-k) * rm - C * rp * rm := by
  subst erm erp erat etau
  have hder : HasDerivAt (fun h ↦ exp ((-2) * th - C * B * ((1 - exp ((-k) * h)) / k)) * (exp ((-k) * h) * B / (1 - exp ((-2) * th - C * B * ((1 - exp ((-k) * h)) / k))))) _ h :=
    ((((((hasDerivAt_id' _).const_mul (-k)).exp.const_sub 1).div_const k).const_mul (C * B)).const_sub ((-2) * th)).exp.fun_mul ((((hasDerivAt_id' _).const_mul (-k)).exp.mul_const B).fun_div (((((((hasDerivAt_id' _).const_mul (-k)).exp.const_sub 1).div_const k).const_mul (C * B)).const_sub ((-2) * th)).exp.const_sub 1) hne1)
  rw [hder.deriv]
  field_simp
  ring

end ThreadingDislocationsThatFanOutwardsAnd
